import Mathlib

/-!
# Near-end boundary values of the modal solution for two coupled RC lines

Two identical uniform RC lines, each with total resistance R and ground capacitance C, are joined by a total capacitance C_c. Both start at zero voltage and have open far ends. Ideal near-end drivers step the aggressor to V and hold the victim at zero. Position x is measured in units of the line length, and p is the Laplace variable conjugate to t/(RC). In the theorems, pm = √p and kk = C_c/C, both real and positive.

Divided by the step's transform V/p, the even mode (the sum of the line voltages) has the profile cosh(pm·(1 − x))/cosh(pm). The odd mode (aggressor minus victim) has the same profile with pm replaced by pm·√(1 + 2·kk). The aggressor is half the sum of these profiles and the victim half their difference. The theorems take the profiles as given and evaluate them at the near end, x = 0.
-/

open Real

namespace NearEndBoundaryValuesOfThe

/-- At the near end, half the sum of the normalized even and odd mode profiles equals 1, the value imposed by the aggressor's driver. -/
theorem aggressor_profile_eq_one_at_near_end (pm kk : ℝ) (hpm : 0 < pm) (hkk : 0 < kk) :
    (cosh (pm * (1 - 0)) / cosh pm + cosh (pm * √(1 + 2 * kk) * (1 - 0)) / cosh (pm * √(1 + 2 * kk))) / 2 = 1 := by
  field_simp
  ring

/-- At the near end, half the difference of the normalized even and odd mode profiles equals 0, the value imposed by the victim's driver. -/
theorem victim_profile_eq_zero_at_near_end (pm kk : ℝ) (hpm : 0 < pm) (hkk : 0 < kk) :
    (cosh (pm * (1 - 0)) / cosh pm - cosh (pm * √(1 + 2 * kk) * (1 - 0)) / cosh (pm * √(1 + 2 * kk))) / 2 = 0 := by
  field_simp
  ring

end NearEndBoundaryValuesOfThe
